import Mathlib

/-!
# Cycle limit for keeping Cu pads free of nuclei in atomic layer deposition

During atomic layer deposition on a dielectric, Cu pads of total area a must stay clean. Nuclei appear independently and uniformly, with initial mean density u and added mean density v per cycle (the nucleation rate), and never move or vanish. The probability that all pads are clean after n cycles is the yield exp(−a(u + vn)). A target yield Y* sets the budget b = ln(1/Y*) and the real-valued cycle limit n* = (b/a − u)/v. The fraction of the budget spent on initial nuclei is ph = au/b, and sx is a positive factor scaling one parameter.

In the temperature theorem the letters differ: tt is the temperature, a the reference temperature, b = E/k_B (activation energy over Boltzmann's constant), and u the cycle limit at temperature a. Only the nucleation rate depends on temperature, following an Arrhenius law.
-/

open Real

namespace CycleLimitForKeepingCuPads

/-- At the cycle limit n* = (b/a − u)/v, the mean number of nuclei on the pads, a(u + v·n*), equals the yield budget b. -/
theorem cycle_limit_exhausts_yield_budget (a b u v : ℝ) (ha : 0 < a) (hb : 0 < b) (hu : 0 < u) (hv : 0 < v) :
    a * (u + v * ((b / a - u) / v)) = b := by
  field_simp
  ring

/-- With the initial density written as ph·b/a, the cycle limit equals b(1 − ph)/(a·v). -/
theorem cycle_limit_in_terms_of_budget_fraction (a b v ph : ℝ) (ha : 0 < a) (hb : 0 < b) (hv : 0 < v) (hph : 0 < ph) :
    (b / a - ph * b / a) / v = b * (1 - ph) / (a * v) := by
  ring

/-- Multiplying the nucleation rate by sx multiplies a nonzero cycle limit by 1/sx. -/
theorem cycle_limit_ratio_for_scaled_nucleation_rate (a b u v sx : ℝ) (ha : 0 < a) (hb : 0 < b) (hu : 0 < u) (hv : 0 < v) (hsx : 0 < sx)
    (hne : (b / a - u) / v ≠ 0) :
    (b / a - u) / (sx * v) / ((b / a - u) / v) = 1 / sx := by
  grind

/-- Multiplying the initial density of nuclei by sx multiplies a nonzero cycle limit by (1 − sx·ph)/(1 − ph), where ph is the budget fraction before the change. -/
theorem cycle_limit_ratio_for_scaled_initial_density (a b v sx ph : ℝ) (ha : 0 < a) (hb : 0 < b) (hv : 0 < v) (hsx : 0 < sx) (hph : 0 < ph)
    (hne : (b / a - ph * b / a) / v ≠ 0) (hne1 : 1 - ph ≠ 0) :
    (b / a - sx * (ph * b / a)) / v / ((b / a - ph * b / a) / v) = (1 - sx * ph) / (1 - ph) := by
  field_simp

/-- Multiplying the total pad area by sx, at fixed initial density and nucleation rate, multiplies a nonzero cycle limit by (1/sx − ph)/(1 − ph), where ph is the budget fraction before the change. -/
theorem cycle_limit_ratio_for_scaled_pad_area (a b v sx ph : ℝ) (ha : 0 < a) (hb : 0 < b) (hv : 0 < v) (hsx : 0 < sx) (hph : 0 < ph)
    (hne : (b / a - ph * b / a) / v ≠ 0) (hne1 : 1 - ph ≠ 0) :
    (b / (sx * a) - ph * b / a) / v / ((b / a - ph * b / a) / v) = (1 / sx - ph) / (1 - ph) := by
  field_simp

/-- Multiplying the yield budget by sx multiplies a nonzero cycle limit by (sx − ph)/(1 − ph), where ph is the budget fraction before the change. -/
theorem cycle_limit_ratio_for_scaled_yield_budget (a b v sx ph : ℝ) (ha : 0 < a) (hb : 0 < b) (hv : 0 < v) (hsx : 0 < sx) (hph : 0 < ph)
    (hne : (b / a - ph * b / a) / v ≠ 0) (hne1 : 1 - ph ≠ 0) :
    (sx * b / a - ph * b / a) / v / ((b / a - ph * b / a) / v) = (sx - ph) / (1 - ph) := by
  field_simp

/-- The logarithmic sensitivity of a nonzero cycle limit to the nucleation rate, (v/n*)·∂n*/∂v, equals −1. -/
theorem cycle_limit_sensitivity_to_nucleation_rate (a b u v : ℝ) (ha : 0 < a) (hb : 0 < b) (hu : 0 < u) (hv : 0 < v)
    (hne : (b / a - u) / v ≠ 0) :
    v * deriv (fun v ↦ (b / a - u) / v) v / ((b / a - u) / v) = -1 := by
  have hder : HasDerivAt (fun v ↦ (b / a - u) / v) _ v :=
    (hasDerivAt_const _ (b / a - u)).fun_div (hasDerivAt_id' _) (by positivity)
  rw [hder.deriv]
  grind

/-- The logarithmic sensitivity of a nonzero cycle limit to the initial density, (u/n*)·∂n*/∂u at u = ph·b/a, equals −ph/(1 − ph). -/
theorem cycle_limit_sensitivity_to_initial_density (a b v ph : ℝ) (ha : 0 < a) (hb : 0 < b) (hv : 0 < v) (hph : 0 < ph)
    (hne : (b / a - ph * b / a) / v ≠ 0) (hne1 : 1 - ph ≠ 0) :
    ph * b / a * deriv (fun u ↦ (b / a - u) / v) (ph * b / a) / ((b / a - ph * b / a) / v) = (-ph) / (1 - ph) := by
  have hder : HasDerivAt (fun u ↦ (b / a - u) / v) _ (ph * b / a) :=
    ((hasDerivAt_id' _).const_sub (b / a)).div_const v
  rw [hder.deriv]
  field_simp

/-- For ph ≠ 1, the sensitivity −1 to the nucleation rate and the sensitivity −ph/(1 − ph) to the initial density add up to −1/(1 − ph). -/
theorem sum_of_rate_and_initial_density_sensitivities (ph : ℝ) (hph : 0 < ph) (hne : 1 - ph ≠ 0) :
    (-1) - ph / (1 - ph) = (-1) / (1 - ph) := by
  field_simp
  ring

/-- At temperature tt the cycle limit is its positive reference value u divided by the Arrhenius factor exp(−b(1/tt − 1/a)), with b = E/k_B and reference temperature a. The derivative of its logarithm with respect to tt is −b/tt². -/
theorem temperature_derivative_of_log_cycle_limit (a b u tt : ℝ) (ha : 0 < a) (hb : 0 < b) (hu : 0 < u) (htt : 0 < tt) :
    deriv (fun tt ↦ log (u / exp ((-b) * (1 / tt - 1 / a)))) tt = (-b) / tt ^ 2 := by
  have hder : HasDerivAt (fun tt ↦ log (u / exp ((-b) * (1 / tt - 1 / a)))) _ tt :=
    ((hasDerivAt_const _ u).fun_div ((((hasDerivAt_const _ 1).fun_div (hasDerivAt_id' _) (by positivity)).sub_const (1 / a)).const_mul (-b)).exp (by positivity)).log (by positivity)
  rw [hder.deriv]
  field_simp
  ring

/-- Doubling the total pad area a while replacing the initial density u by u − b/(2a) leaves the expression for the cycle limit unchanged. -/
theorem lower_initial_density_offsets_doubled_pad_area (a b u v : ℝ) (ha : 0 < a) (hb : 0 < b) (hu : 0 < u) (hv : 0 < v) :
    (b / (2 * a) - (u - b / (2 * a))) / v = (b / a - u) / v := by
  ring

end CycleLimitForKeepingCuPads
